import Mathlib

/-!
# Intersubband absorption at normal incidence in a quantum well

Independent electrons in one valley of a quantum well absorb light at normal incidence, going from subband 1 to subband 2. The light field is weak and uniform across the well, with amplitude F0 and angular frequency om, and the transition rate follows Fermi's golden rule. q is the magnitude of the electron charge, hb the reduced Planck constant, n0 the real refractive index of the medium, c0 the vacuum speed of light and e0 the vacuum permittivity. v2 is the squared magnitude of the matrix element, between the two subbands, of the velocity component along the polarisation.

For the oscillator strength, the well has hard walls and width L. wzz is the component of the valley's inverse mass tensor along the growth direction z. The transition energy 3π²hb²wzz/(2L²) and the magnitude 8hb/(3L) of the matrix element of the momentum along z are taken as given.
-/

open Real

namespace IntersubbandAbsorptionAtNormalIncidenceIn

/-- The absorbed power per area divided by the incident intensity n0·c0·e0·F0²/2 equals π·q²·v2/(n0·c0·e0·om), where the difference in sheet density between the subbands and the delta function in energy are left out as common factors. The field amplitude cancels. -/
theorem absorbed_fraction_prefactor (hb q om F0 n0 c0 e0 v2 : ℝ) (hhb : 0 < hb) (hq : 0 < q) (hom : 0 < om) (hF0 : 0 < F0)
    (hn0 : 0 < n0) (hc0 : 0 < c0) (he0 : 0 < e0) (hv2 : 0 < v2) :
    hb * om * (2 * π / hb) * (q * F0 / (2 * om)) ^ 2 * v2 / (n0 * c0 * e0 * F0 ^ 2 / 2) = π * q ^ 2 * v2 / (n0 * c0 * e0 * om) := by
  field_simp

/-- With the given transition energy and momentum matrix element, the oscillator strength, 2·wzz times the squared matrix element divided by the transition energy, equals 256/(27π²). It depends neither on the inverse mass wzz nor on the well width L. -/
theorem hard_wall_oscillator_strength (wzz hb L : ℝ) (hwzz : 0 < wzz) (hhb : 0 < hb) (hL : 0 < L) :
    2 * wzz * (8 * hb / (3 * L)) ^ 2 / (3 * π ^ 2 * hb ^ 2 * wzz / (2 * L ^ 2)) = 256 / (27 * π ^ 2) := by
  field_simp
  ring

end IntersubbandAbsorptionAtNormalIncidenceIn
